import Mathlib

/-!
# The d levels of a trigonal bipyramid of point charges

A d electron feels five charges −Qe at distance R, forming a trigonal bipyramid with axis z. Its orbitals share one radial function, vanishing for r≥R. The field is treated to first order, without spin–orbit coupling.

A0, A2, A4 are Qe²⟨rᵏ⟩/(4πε₀Rᵏ⁺¹) for k=0, 2, 4. Wz, Wxy, Wxz are the levels of z², the pair (xy, x²−y²) and the pair (xz, yz); Ez2, Exy, Exz are these levels measured from their mean. Vs, Vp, Vd (also vs, vp, vd) are one ligand's σ, π, δ energies (|m|=0, 1, 2).

With t=r/R and u=cos θ, In2 and In4 are ½∫uⁿdu/√(1−2tu+t²) over [−1, 1] for n=2, 4; n=0 gives 1. Jₘ is this integral with the angular density 4π|Y₂ₘ|² replacing uⁿ. uw is u as a function of the substitution variable w.

The expressions for the levels, energies and integrals enter as hypotheses.
-/

open Real

namespace TheDLevelsOfATrigonal

/-- The levels Ez2 = A2/7 + 25·A4/28, Exy = −A2/7 + 25·A4/168 and Exz = A2/14 − 25·A4/42, weighted by their degeneracies 1, 2 and 2, sum to zero. -/
theorem relative_levels_sum_to_zero (A2 A4 Exy Exz Ez2 : ℝ) (hA2 : 0 < A2) (hA4 : 0 < A4)
    (eExy : Exy = (-A2) / 7 + 25 * A4 / 168) (eExz : Exz = A2 / 14 - 25 * A4 / 42)
    (eEz2 : Ez2 = A2 / 7 + 25 * A4 / 28) :
    Ez2 + 2 * Exy + 2 * Exz = 0 := by
  subst eEz2 eExz eExy
  ring

/-- Under the substitution u = t(1 − w²)/2 − w, the radicand 1 − 2tu + t² of the single-ligand integrals equals (1 + tw)². -/
theorem substitution_makes_radicand_a_square (w t uw : ℝ) (ht : 0 < t) (euw : uw = t * (1 - w ^ 2) / 2 - w) :
    1 - 2 * t * uw + t ^ 2 = (1 + t * w) ^ 2 := by
  subst euw
  ring

/-- The derivative of u = t(1 − w²)/2 − w with respect to w is −(1 + tw). -/
theorem derivative_of_substitution (w t : ℝ) (ht : 0 < t) :
    deriv (fun w ↦ t * (1 - w ^ 2) / 2 - w) w = -(1 + t * w) := by
  have hder : HasDerivAt (fun w ↦ t * (1 - w ^ 2) / 2 - w) _ w :=
    (((((hasDerivAt_id' _).fun_pow 2).const_sub 1).const_mul t).div_const 2).fun_sub (hasDerivAt_id' _)
  rw [hder.deriv]
  ring

/-- With the given polynomials for In2 and In4, the σ angular integral J₀ = (5/4)(9·In4 − 6·In2 + 1) equals 1 + 2t²/7 + 2t⁴/7. -/
theorem sigma_angular_integral_from_moments (t In2 In4 : ℝ) (ht : 0 < t) (eIn2 : In2 = 1 / 3 + 2 * t ^ 2 / 15)
    (eIn4 : In4 = 1 / 5 + 4 * t ^ 2 / 35 + 8 * t ^ 4 / 315) :
    5 * (9 * In4 - 6 * In2 + 1) / 4 = 1 + 2 * t ^ 2 / 7 + 2 * t ^ 4 / 7 := by
  subst eIn4 eIn2
  ring

/-- With the given polynomials for In2 and In4, the π angular integral J₁ = (15/2)(In2 − In4) equals 1 + t²/7 − 4t⁴/21. -/
theorem pi_angular_integral_from_moments (t In2 In4 : ℝ) (ht : 0 < t) (eIn2 : In2 = 1 / 3 + 2 * t ^ 2 / 15)
    (eIn4 : In4 = 1 / 5 + 4 * t ^ 2 / 35 + 8 * t ^ 4 / 315) :
    15 * (In2 - In4) / 2 = 1 + t ^ 2 / 7 - 4 * t ^ 4 / 21 := by
  subst eIn4 eIn2
  ring

/-- With the given polynomials for In2 and In4, the δ angular integral J₂ = (15/8)(1 − 2·In2 + In4) equals 1 − 2t²/7 + t⁴/21. -/
theorem delta_angular_integral_from_moments (t In2 In4 : ℝ) (ht : 0 < t) (eIn2 : In2 = 1 / 3 + 2 * t ^ 2 / 15)
    (eIn4 : In4 = 1 / 5 + 4 * t ^ 2 / 35 + 8 * t ^ 4 / 315) :
    15 * (1 - 2 * In2 + In4) / 8 = 1 - 2 * t ^ 2 / 7 + t ^ 4 / 21 := by
  subst eIn4 eIn2
  ring

/-- With the bipyramid's levels Wz, Wxy and Wxz given in terms of the single-ligand energies, their mean over the five orbitals is vs + 2·vp + 2·vd. -/
theorem mean_level_from_single_ligand_energies (vs vp vd Wxy Wxz Wz : ℝ) (eWxy : Wxy = 9 * vs / 8 + 3 * vp / 2 + 19 * vd / 8)
    (eWxz : Wxz = 7 * vp / 2 + 3 * vd / 2) (eWz : Wz = 11 * vs / 4 + 9 * vd / 4) :
    (Wz + 2 * Wxy + 2 * Wxz) / 5 = vs + 2 * vp + 2 * vd := by
  subst eWz eWxz eWxy
  ring

/-- With the point-charge values of Vs and Vd, the z² level 11·Vs/4 + 9·Vd/4 minus the mean level 5·A0 equals the multipole expression Ez2 = A2/7 + 25·A4/28. -/
theorem z2_ligand_sum_matches_multipole_level (A0 A2 A4 Ez2 Vd Vs : ℝ) (hA0 : 0 < A0) (hA2 : 0 < A2) (hA4 : 0 < A4)
    (eEz2 : Ez2 = A2 / 7 + 25 * A4 / 28) (eVd : Vd = A0 - 2 * A2 / 7 + A4 / 21)
    (eVs : Vs = A0 + 2 * A2 / 7 + 2 * A4 / 7) :
    11 * Vs / 4 + 9 * Vd / 4 - 5 * A0 = Ez2 := by
  subst eVs eVd eEz2
  ring

/-- With the point-charge values of Vs, Vp and Vd, the (xy, x²−y²) level 9·Vs/8 + 3·Vp/2 + 19·Vd/8 minus the mean level 5·A0 equals the multipole expression Exy = −A2/7 + 25·A4/168. -/
theorem xy_ligand_sum_matches_multipole_level (A0 A2 A4 Exy Vd Vp Vs : ℝ) (hA0 : 0 < A0) (hA2 : 0 < A2) (hA4 : 0 < A4)
    (eExy : Exy = (-A2) / 7 + 25 * A4 / 168) (eVd : Vd = A0 - 2 * A2 / 7 + A4 / 21)
    (eVp : Vp = A0 + A2 / 7 - 4 * A4 / 21) (eVs : Vs = A0 + 2 * A2 / 7 + 2 * A4 / 7) :
    9 * Vs / 8 + 3 * Vp / 2 + 19 * Vd / 8 - 5 * A0 = Exy := by
  subst eVs eVp eVd eExy
  ring

/-- With the point-charge values of Vp and Vd, the (xz, yz) level 7·Vp/2 + 3·Vd/2 minus the mean level 5·A0 equals the multipole expression Exz = A2/14 − 25·A4/42. -/
theorem xz_ligand_sum_matches_multipole_level (A0 A2 A4 Exz Vd Vp : ℝ) (hA0 : 0 < A0) (hA2 : 0 < A2) (hA4 : 0 < A4)
    (eExz : Exz = A2 / 14 - 25 * A4 / 42) (eVd : Vd = A0 - 2 * A2 / 7 + A4 / 21)
    (eVp : Vp = A0 + A2 / 7 - 4 * A4 / 21) :
    7 * Vp / 2 + 3 * Vd / 2 - 5 * A0 = Exz := by
  subst eVp eVd eExz
  ring

/-- With the point-charge values of the single-ligand energies, the combination 3·Vs − 4·Vp + Vd, which is the splitting 10Dq of an octahedron of the same ligands at the same distance, equals 5·A4/3. -/
theorem octahedral_splitting_eq_five_thirds_a4 (A0 A2 A4 Vd Vp Vs : ℝ) (hA0 : 0 < A0) (hA2 : 0 < A2) (hA4 : 0 < A4)
    (eVd : Vd = A0 - 2 * A2 / 7 + A4 / 21) (eVp : Vp = A0 + A2 / 7 - 4 * A4 / 21)
    (eVs : Vs = A0 + 2 * A2 / 7 + 2 * A4 / 7) :
    3 * Vs - 4 * Vp + Vd = 5 * A4 / 3 := by
  subst eVs eVp eVd
  ring

/-- With the point-charge values of the single-ligand energies, the combination Vs + Vp − 2·Vd equals the radial parameter A2. -/
theorem a2_from_single_ligand_energies (A0 A2 A4 Vd Vp Vs : ℝ) (hA0 : 0 < A0) (hA2 : 0 < A2) (hA4 : 0 < A4)
    (eVd : Vd = A0 - 2 * A2 / 7 + A4 / 21) (eVp : Vp = A0 + A2 / 7 - 4 * A4 / 21)
    (eVs : Vs = A0 + 2 * A2 / 7 + 2 * A4 / 7) :
    Vs + Vp - 2 * Vd = A2 := by
  subst eVs eVp eVd
  ring

end TheDLevelsOfATrigonal
